import Mathlib

/-!
# Precursor adsorption on branched OH networks: mixed versus uniform coordination

Precursors adsorb irreversibly on the OH groups of a surface. The groups are sites of an infinite tree, all free at the start, and a precursor binds only if all neighbouring sites are free of precursors. Attempts arrive independently at each site at the same constant rate.

Two networks are compared. In the uniform one every site has 3 neighbours. In the mixed one, fractions 1/4, 1/2 and 1/4 of the sites have 2, 3 and 4 neighbours, with coordination numbers independent apart from the weighting by bonds.

The symbol v is the probability that a given neighbour of a not yet attempted site is free of a precursor. Rates are derivatives with respect to x, the probability that a site has been attempted.
-/

open Real

namespace PrecursorAdsorptionOnBranchedOhNetworks

/-- At equal v, the rate −dv/dx at which v decreases in the mixed network, minus that in the uniform network, is −v(1 − v)(2v − 1)/6. -/
theorem neighbour_blocking_rate_mixed_sub_uniform (v : ℝ) (hv : 0 < v) :
    v * (1 + v) * (1 + 2 * v) / 6 - v ^ 2 = (-v) * (1 - v) * (2 * v - 1) / 6 := by
  ring

/-- At equal v, the rate at which the coverage grows with x in the mixed network, minus that in the uniform network, is v²(1 − v)²/4. -/
theorem coverage_rate_mixed_sub_uniform (v : ℝ) (hv : 0 < v) :
    v ^ 2 * (1 + v) ^ 2 / 4 - v ^ 3 = v ^ 2 * (1 - v) ^ 2 / 4 := by
  ring

end PrecursorAdsorptionOnBranchedOhNetworks
